import Mathlib

/-!
# Metal loss in a closed pocket with a halide corrosion cycle

A closed pocket holds N moles of acid HX over excess metal M of valence z, such as HF under a nickel seal face. Each attack, M + z HX → MX_z + (z/2) H₂, uses up all free acid. Hydrolysis then returns a fixed fraction x (0 < x < 1) of the newly bound halide as HX, using one H₂O per HX; the rest stays locked. Water suffices, and the products do not shield the metal. Summed over all cycles, the final metal loss is N/(z(1 − x)) moles and the water demand is Nx/(1 − x) moles.

With a vent, a fraction y of each returned portion of acid escapes before the next attack, so x(1 − y) replaces x in the loss. The ratio of vented to closed loss is (1 − x)/(1 − x(1 − y)). The theorems take these expressions as given.
-/

open Real

namespace MetalLossInAClosedPocket

/-- The initial acid N plus the water demand Nx/(1 − x), divided by the valence z, equals the final metal loss N/(z(1 − x)). -/
theorem final_loss_eq_acid_plus_water_demand_over_valence (x N z : ℝ) (hx : 0 < x) (hN : 0 < N) (hz : 0 < z) (hne : 1 - x ≠ 0)
    (hne1 : z * (1 - x) ≠ 0) :
    (N + N * x / (1 - x)) / z = N / (z * (1 - x)) := by
  field_simp
  ring

/-- The water demand divided by the valence, which is the amount of metal ending as hydroxide, equals the return fraction x times the final metal loss. -/
theorem water_demand_over_valence_eq_return_fraction_times_loss (x N z : ℝ) (hx : 0 < x) (hN : 0 < N) (hz : 0 < z) (hne : 1 - x ≠ 0)
    (hne1 : z * (1 - x) ≠ 0) :
    N * x / (1 - x) / z = x * N / (z * (1 - x)) := by
  field_simp

/-- The derivative of the final metal loss with respect to the return fraction x, divided by that loss, equals 1/(1 − x). -/
theorem relative_sensitivity_of_loss_to_return_fraction (x N z : ℝ) (hx : 0 < x) (hN : 0 < N) (hz : 0 < z) (hne : N / (z * (1 - x)) ≠ 0)
    (hne1 : z * (1 - x) ≠ 0) (hne2 : 1 - x ≠ 0) :
    deriv (fun x ↦ N / (z * (1 - x))) x / (N / (z * (1 - x))) = 1 / (1 - x) := by
  have hder : HasDerivAt (fun x ↦ N / (z * (1 - x))) _ x :=
    (hasDerivAt_const _ N).fun_div (((hasDerivAt_id' _).const_sub 1).const_mul z) hne1
  rw [hder.deriv]
  field_simp
  ring

/-- For a vent with escape fraction y, the relative fall in final metal loss, one minus the ratio of vented to closed loss, equals xy/(1 − x + xy). -/
theorem relative_fall_of_loss_with_vent (x y : ℝ) (hx : 0 < x) (hy : 0 < y) (hne : 1 - x * (1 - y) ≠ 0)
    (hne1 : 1 - x + x * y ≠ 0) :
    1 - (1 - x) / (1 - x * (1 - y)) = x * y / (1 - x + x * y) := by
  field_simp
  ring

/-- At y = 0, the derivative of the relative fall in final metal loss with respect to the escape fraction y equals x/(1 − x). -/
theorem slope_of_relative_fall_at_zero_escape_fraction (x : ℝ) (hx : 0 < x) (hne : 1 - x * (1 - 0) ≠ 0) (hne1 : 1 - x ≠ 0) :
    deriv (fun y ↦ 1 - (1 - x) / (1 - x * (1 - y))) 0 = x / (1 - x) := by
  have hder : HasDerivAt (fun y ↦ 1 - (1 - x) / (1 - x * (1 - y))) _ 0 :=
    ((hasDerivAt_const _ (1 - x)).fun_div ((((hasDerivAt_id' _).const_sub 1).const_mul x).const_sub 1) (by positivity)).const_sub 1
  rw [hder.deriv]
  field_simp
  ring

end MetalLossInAClosedPocket
